import Mathlib

/-!
# Surface recombination at a transistor's emitter edge and the depleted ledge

In an npn transistor, electrons at low injection diffuse with diffusivity D through a base of thickness W, without bulk recombination, to the collector junction, where their density is zero. Under the emitter (area A, perimeter P) the density falls linearly from n0 at the top, y = 0, giving collector current density JC; q1 is the elementary charge. Outside the straight emitter edge, the bare surface has recombination velocity s. L is the surface electron density integrated over distance from the edge, divided by n0. b0 is JC over the area-proportional base current density, and k the wavenumber of the sine transform along the surface.

A fully depleted n-type ledge has thickness t, permittivity ε, uniform donor density N and g = √(2ε/(q1·N)). Its potential, relative to the neutral emitter, is −p at the free surface and −U at the base junction.
-/

open Real

namespace SurfaceRecombinationAtATransistorS

/-- The base current divided by the current collected beneath the emitter equals 1/b0 plus the perimeter term (s·L·W/D)·(P/A). -/
theorem inverse_gain_eq_area_term_add_perimeter_term (W s D q1 n0 L P A b0 JC : ℝ) (hW : 0 < W) (hs : 0 < s) (hD : 0 < D) (hq1 : 0 < q1)
    (hn0 : 0 < n0) (hL : 0 < L) (hP : 0 < P) (hA : 0 < A) (hb0 : 0 < b0)
    (eJC : JC = q1 * D * n0 / W) :
    (JC / b0 * A + q1 * s * n0 * L * P) / (JC * A) = 1 / b0 + s * L * W / D * P / A := by
  subst eJC
  field_simp

/-- For the given sine transform of the electron density, divided by n0, D times its y-derivative at the top of the base equals s times its value there. -/
theorem transformed_density_satisfies_surface_recombination_condition (k W s D : ℝ) (hk : 0 < k) (hW : 0 < W) (hs : 0 < s) (hD : 0 < D) :
    D * deriv (fun y ↦ (1 - y / W) / k + (-(1 / k)) * (D / W + s) / (D * k * cosh (k * W) + s * sinh (k * W)) * sinh (k * (W - y))) 0 = s * ((1 - 0 / W) / k + (-(1 / k)) * (D / W + s) / (D * k * cosh (k * W) + s * sinh (k * W)) * sinh (k * (W - 0))) := by
  have hder : HasDerivAt (fun y ↦ (1 - y / W) / k + (-(1 / k)) * (D / W + s) / (D * k * cosh (k * W) + s * sinh (k * W)) * sinh (k * (W - y))) _ 0 :=
    ((((hasDerivAt_id' _).div_const W).const_sub 1).div_const k).fun_add ((((hasDerivAt_id' _).const_sub W).const_mul k).sinh.const_mul ((-(1 / k)) * (D / W + s) / (D * k * cosh (k * W) + s * sinh (k * W))))
  rw [hder.deriv]
  field_simp
  ring

/-- The parabolic ledge potential with its vertex at depth t/2 + g²(p − U)/(2t) and peak value (vertex depth)²/g² − p takes the value −U at the base junction, at depth t. -/
theorem depleted_ledge_potential_at_base_junction (p U g t : ℝ) (hp : 0 < p) (hU : 0 < U) (hg : 0 < g) (ht : 0 < t) :
    (t / 2 + g ^ 2 * (p - U) / (2 * t)) ^ 2 / g ^ 2 - p - (t - (t / 2 + g ^ 2 * (p - U) / (2 * t))) ^ 2 / g ^ 2 = -U := by
  field_simp
  ring

end SurfaceRecombinationAtATransistorS
